import Mathlib

/-!
# Slope jump of the volatile halide pressure where a condensed metal halide decomposes

A metal M in X₂ gas forms a condensed halide MXₘ and a gas MXₙ. Gases are ideal, condensed phases pure, and equilibrium holds. T is temperature, Rg the gas constant, p° the standard pressure, and u = ln(p(X₂)/p°).

Hc and Sc are the standard enthalpy and entropy of M + (m/2)X₂ → MXₘ(condensed); Hg and Sg are those of M + (n/2)X₂ → MXₙ(gas). They are constant, except where Cp, the first reaction's constant heat-capacity change, appears: there Hc and Sc are values at temperature T0.

Mass action, taken as a premise, gives φ = ln(p(MXₙ)/p°) over metal and halide respectively:
lnpM = (n/2)u − (Hg−T·Sg)/(Rg·T),
lnpH = ((n−m)/2)u − (Hg−Hc−T(Sg−Sc))/(Rg·T).

Metal and halide coexist on the line where u equals ud = 2(Hc−T·Sc)/(m·Rg·T).
-/

open Real

namespace SlopeJumpOfTheVolatileHalide

/-- At fixed X₂ pressure, the temperature derivative of φ over the metal is Hg/(Rg·T²). -/
theorem log_pressure_slope_over_metal (T Rg n Hg Sg u : ℝ) (hT : 0 < T) (hRg : 0 < Rg) (hn : 0 < n) :
    deriv (fun T ↦ n / 2 * u - (Hg - T * Sg) / (Rg * T)) T = Hg / (Rg * T ^ 2) := by
  have hder : HasDerivAt (fun T ↦ n / 2 * u - (Hg - T * Sg) / (Rg * T)) _ T :=
    ((((hasDerivAt_id' _).mul_const Sg).const_sub Hg).fun_div ((hasDerivAt_id' _).const_mul Rg) (by positivity)).const_sub (n / 2 * u)
  rw [hder.deriv]
  field_simp
  ring

/-- At fixed X₂ pressure, the temperature derivative of φ over the condensed halide is (Hg − Hc)/(Rg·T²). -/
theorem log_pressure_slope_over_halide (T Rg m n Hg Hc Sg Sc u : ℝ) (hT : 0 < T) (hRg : 0 < Rg) (hm : 0 < m) (hn : 0 < n) :
    deriv (fun T ↦ (n - m) / 2 * u - (Hg - Hc - T * (Sg - Sc)) / (Rg * T)) T = (Hg - Hc) / (Rg * T ^ 2) := by
  have hder : HasDerivAt (fun T ↦ (n - m) / 2 * u - (Hg - Hc - T * (Sg - Sc)) / (Rg * T)) _ T :=
    ((((hasDerivAt_id' _).mul_const (Sg - Sc)).const_sub (Hg - Hc)).fun_div ((hasDerivAt_id' _).const_mul Rg) (by positivity)).const_sub ((n - m) / 2 * u)
  rw [hder.deriv]
  field_simp
  ring

/-- At fixed X₂ pressure, φ over the metal minus φ over the halide has temperature derivative Hc/(Rg·T²). -/
theorem temperature_slope_metal_minus_halide (T Rg m n Hg Hc Sg Sc u : ℝ) (hT : 0 < T) (hRg : 0 < Rg) (hm : 0 < m) (hn : 0 < n) :
    deriv (fun T ↦ n / 2 * u - (Hg - T * Sg) / (Rg * T) - ((n - m) / 2 * u - (Hg - Hc - T * (Sg - Sc)) / (Rg * T))) T = Hc / (Rg * T ^ 2) := by
  have hder : HasDerivAt (fun T ↦ n / 2 * u - (Hg - T * Sg) / (Rg * T) - ((n - m) / 2 * u - (Hg - Hc - T * (Sg - Sc)) / (Rg * T))) _ T :=
    (((((hasDerivAt_id' _).mul_const Sg).const_sub Hg).fun_div ((hasDerivAt_id' _).const_mul Rg) (by positivity)).const_sub (n / 2 * u)).fun_sub (((((hasDerivAt_id' _).mul_const (Sg - Sc)).const_sub (Hg - Hc)).fun_div ((hasDerivAt_id' _).const_mul Rg) (by positivity)).const_sub ((n - m) / 2 * u))
  rw [hder.deriv]
  field_simp
  ring

/-- φ over the halide minus φ over the metal equals (Hc − T·Sc)/(Rg·T) − (m/2)u, the Gibbs energy of forming the condensed halide at the actual X₂ pressure divided by Rg·T. -/
theorem log_pressure_difference_eq_reduced_formation_gibbs_energy (T Rg m n Hg Hc Sg Sc u lnpH lnpM : ℝ) (hT : 0 < T) (hRg : 0 < Rg) (hm : 0 < m)
    (hn : 0 < n) (elnpH : lnpH = (n - m) / 2 * u - (Hg - Hc - T * (Sg - Sc)) / (Rg * T))
    (elnpM : lnpM = n / 2 * u - (Hg - T * Sg) / (Rg * T)) :
    lnpH - lnpM = (Hc - T * Sc) / (Rg * T) - m / 2 * u := by
  subst elnpM elnpH
  ring

/-- At fixed temperature, φ over the metal minus φ over the halide has derivative m/2 with respect to u. -/
theorem halogen_pressure_slope_metal_minus_halide (T Rg m n Hg Hc Sg Sc u : ℝ) (hT : 0 < T) (hRg : 0 < Rg) (hm : 0 < m) (hn : 0 < n) :
    deriv (fun u ↦ n / 2 * u - (Hg - T * Sg) / (Rg * T) - ((n - m) / 2 * u - (Hg - Hc - T * (Sg - Sc)) / (Rg * T))) u = m / 2 := by
  have hder : HasDerivAt (fun u ↦ n / 2 * u - (Hg - T * Sg) / (Rg * T) - ((n - m) / 2 * u - (Hg - Hc - T * (Sg - Sc)) / (Rg * T))) _ u :=
    (((hasDerivAt_id' _).const_mul (n / 2)).sub_const ((Hg - T * Sg) / (Rg * T))).fun_sub (((hasDerivAt_id' _).const_mul ((n - m) / 2)).sub_const ((Hg - Hc - T * (Sg - Sc)) / (Rg * T)))
  rw [hder.deriv]
  ring

/-- On the coexistence line, T times the entropy of decomposition of the halide at the actual X₂ pressure, −Sc − (m/2)·Rg·ud, equals the enthalpy of decomposition −Hc. -/
theorem temperature_times_decomposition_entropy_eq_enthalpy (T Rg m Hc Sc ud : ℝ) (hT : 0 < T) (hRg : 0 < Rg) (hm : 0 < m)
    (eud : ud = 2 * (Hc - T * Sc) / (m * Rg * T)) :
    T * ((-Sc) - m / 2 * Rg * ud) = -Hc := by
  subst eud
  field_simp
  ring

/-- The coexistence value ud has temperature derivative −2Hc/(m·Rg·T²). -/
theorem coexistence_line_slope (T Rg m Hc Sc : ℝ) (hT : 0 < T) (hRg : 0 < Rg) (hm : 0 < m) :
    deriv (fun T ↦ 2 * (Hc - T * Sc) / (m * Rg * T)) T = (-2) * Hc / (m * Rg * T ^ 2) := by
  have hder : HasDerivAt (fun T ↦ 2 * (Hc - T * Sc) / (m * Rg * T)) _ T :=
    ((((hasDerivAt_id' _).mul_const Sc).const_sub Hc).const_mul 2).fun_div ((hasDerivAt_id' _).const_mul (m * Rg)) (by positivity)
  rw [hder.deriv]
  field_simp
  ring

/-- The negative of the u-derivative of the metal-minus-halide difference of φ, multiplied by the slope dud/dT of the coexistence line, equals Hc/(Rg·T²). -/
theorem slope_jump_from_coexistence_line (T Rg m n Hg Hc Sg Sc u : ℝ) (hT : 0 < T) (hRg : 0 < Rg) (hm : 0 < m) (hn : 0 < n) :
    (-deriv (fun u ↦ n / 2 * u - (Hg - T * Sg) / (Rg * T) - ((n - m) / 2 * u - (Hg - Hc - T * (Sg - Sc)) / (Rg * T))) u) * deriv (fun T ↦ 2 * (Hc - T * Sc) / (m * Rg * T)) T = Hc / (Rg * T ^ 2) := by
  have hder1 : HasDerivAt (fun u ↦ n / 2 * u - (Hg - T * Sg) / (Rg * T) - ((n - m) / 2 * u - (Hg - Hc - T * (Sg - Sc)) / (Rg * T))) _ u :=
    (((hasDerivAt_id' _).const_mul (n / 2)).sub_const ((Hg - T * Sg) / (Rg * T))).fun_sub (((hasDerivAt_id' _).const_mul ((n - m) / 2)).sub_const ((Hg - Hc - T * (Sg - Sc)) / (Rg * T)))
  have hder2 : HasDerivAt (fun T ↦ 2 * (Hc - T * Sc) / (m * Rg * T)) _ T :=
    ((((hasDerivAt_id' _).mul_const Sc).const_sub Hc).const_mul 2).fun_div ((hasDerivAt_id' _).const_mul (m * Rg)) (by positivity)
  rw [hder1.deriv, hder2.deriv]
  field_simp
  ring

/-- With a constant heat-capacity change Cp, the negative of the standard Gibbs energy of forming the condensed halide, divided by Rg·T, has temperature derivative (Hc + Cp(T − T0))/(Rg·T²). The numerator is the enthalpy of formation at T. -/
theorem gibbs_helmholtz_with_constant_heat_capacity_change (T T0 Rg Hc Sc Cp : ℝ) (hT : 0 < T) (hT0 : 0 < T0) (hRg : 0 < Rg) :
    deriv (fun T ↦ (-(Hc + Cp * (T - T0) - T * (Sc + Cp * log (T / T0)))) / (Rg * T)) T = (Hc + Cp * (T - T0)) / (Rg * T ^ 2) := by
  have hder : HasDerivAt (fun T ↦ (-(Hc + Cp * (T - T0) - T * (Sc + Cp * log (T / T0)))) / (Rg * T)) _ T :=
    (((((hasDerivAt_id' _).sub_const T0).const_mul Cp).const_add Hc).fun_sub ((hasDerivAt_id' _).fun_mul (((((hasDerivAt_id' _).div_const T0).log (by positivity)).const_mul Cp).const_add Sc))).fun_neg.fun_div ((hasDerivAt_id' _).const_mul Rg) (by positivity)
  rw [hder.deriv]
  field_simp
  ring

/-- Along the coexistence line u = ud, the total temperature derivative of φ over the metal is (Hg − (n/m)Hc)/(Rg·T²). -/
theorem metal_log_pressure_slope_along_coexistence_line (T Rg m n Hg Hc Sg Sc : ℝ) (hT : 0 < T) (hRg : 0 < Rg) (hm : 0 < m) (hn : 0 < n) :
    deriv (fun T ↦ n / 2 * (2 * (Hc - T * Sc) / (m * Rg * T)) - (Hg - T * Sg) / (Rg * T)) T = (Hg - n / m * Hc) / (Rg * T ^ 2) := by
  have hder : HasDerivAt (fun T ↦ n / 2 * (2 * (Hc - T * Sc) / (m * Rg * T)) - (Hg - T * Sg) / (Rg * T)) _ T :=
    ((((((hasDerivAt_id' _).mul_const Sc).const_sub Hc).const_mul 2).fun_div ((hasDerivAt_id' _).const_mul (m * Rg)) (by positivity)).const_mul (n / 2)).fun_sub ((((hasDerivAt_id' _).mul_const Sg).const_sub Hg).fun_div ((hasDerivAt_id' _).const_mul Rg) (by positivity))
  rw [hder.deriv]
  field_simp
  ring

/-- Along the coexistence line u = ud, the total temperature derivative of φ over the condensed halide is (Hg − (n/m)Hc)/(Rg·T²). -/
theorem halide_log_pressure_slope_along_coexistence_line (T Rg m n Hg Hc Sg Sc : ℝ) (hT : 0 < T) (hRg : 0 < Rg) (hm : 0 < m) (hn : 0 < n) :
    deriv (fun T ↦ (n - m) / 2 * (2 * (Hc - T * Sc) / (m * Rg * T)) - (Hg - Hc - T * (Sg - Sc)) / (Rg * T)) T = (Hg - n / m * Hc) / (Rg * T ^ 2) := by
  have hder : HasDerivAt (fun T ↦ (n - m) / 2 * (2 * (Hc - T * Sc) / (m * Rg * T)) - (Hg - Hc - T * (Sg - Sc)) / (Rg * T)) _ T :=
    ((((((hasDerivAt_id' _).mul_const Sc).const_sub Hc).const_mul 2).fun_div ((hasDerivAt_id' _).const_mul (m * Rg)) (by positivity)).const_mul ((n - m) / 2)).fun_sub ((((hasDerivAt_id' _).mul_const (Sg - Sc)).const_sub (Hg - Hc)).fun_div ((hasDerivAt_id' _).const_mul Rg) (by positivity))
  rw [hder.deriv]
  field_simp
  ring

end SlopeJumpOfTheVolatileHalide
